import Mathlib

/-!
# Added on-resistance from electrons trapped above a transistor channel

Electrons trapped at the surface of a transistor's ungated access region each remove one electron from the channel below. The trapped charge stays fixed during the measurement, the mobility is constant, and the rest of the device keeps its resistance. For uniform trapping, the on-resistance rises by len·a/(g·b·(b − a)). Here len is the length of the affected channel segment, g is the product of elementary charge, electron mobility and device width, b is the original sheet density of channel electrons, and a is the sheet density removed.

In the logarithmic sensitivities, v is the original sheet density and a the removed one; the constant factor len/g is left out of the resistance. In the tangent-line identity for nonuniform trapping, v is again the original density, a is the removed density at one position, and b is the average removed density over the segment.
-/

open Real

namespace AddedOnResistanceFromElectronsTrapped

/-- The derivative of the added on-resistance with respect to the removed sheet density, taken at zero removed density, is the segment length divided by g times the square of the original sheet density. -/
theorem added_resistance_slope_at_zero_removal (g len b : ℝ) (hg : 0 < g) (hlen : 0 < len) (hb : 0 < b) (hne : g * b * (b - 0) ≠ 0) :
    deriv (fun a ↦ len * a / (g * b * (b - a))) 0 = len / (g * b ^ 2) := by
  have hder : HasDerivAt (fun a ↦ len * a / (g * b * (b - a))) _ 0 :=
    ((hasDerivAt_id' _).const_mul len).fun_div (((hasDerivAt_id' _).const_sub b).const_mul (g * b)) (by positivity)
  rw [hder.deriv]
  grind

/-- At fixed original density, the derivative of the logarithm of the added resistance with respect to the logarithm of the removed density is 1/(1 − θ), where θ = a/v is the removed fraction. -/
theorem log_added_resistance_deriv_log_removed_density (v a : ℝ) (hv : 0 < v) (ha : 0 < a) (hne : v * (v - a) ≠ 0) (hne1 : 1 - a / v ≠ 0) :
    a * deriv (fun a ↦ log (a / (v * (v - a)))) a = 1 / (1 - a / v) := by
  have hder : HasDerivAt (fun a ↦ log (a / (v * (v - a)))) _ a :=
    ((hasDerivAt_id' _).fun_div (((hasDerivAt_id' _).const_sub v).const_mul v) hne).log (by positivity)
  rw [hder.deriv]
  field_simp
  ring

/-- At fixed removed density, the derivative of the logarithm of the added resistance with respect to the logarithm of the original density is −(2 − θ)/(1 − θ), where θ = a/v is the removed fraction. -/
theorem log_added_resistance_deriv_log_original_density (v a : ℝ) (hv : 0 < v) (ha : 0 < a) (hne : v * (v - a) ≠ 0) (hne1 : 1 - a / v ≠ 0) :
    v * deriv (fun v ↦ log (a / (v * (v - a)))) v = (-(2 - a / v)) / (1 - a / v) := by
  have hder : HasDerivAt (fun v ↦ log (a / (v * (v - a)))) _ v :=
    ((hasDerivAt_const _ a).fun_div ((hasDerivAt_id' _).fun_mul ((hasDerivAt_id' _).sub_const a)) hne).log (by positivity)
  rw [hder.deriv]
  field_simp
  ring

/-- The reciprocal of the remaining density at removed density a, minus the value at a of its tangent line taken at the average removed density b, equals (a − b)²/((v − a)(v − b)²). -/
theorem reciprocal_density_minus_tangent_line (v a b : ℝ) (hv : 0 < v) (ha : 0 < a) (hb : 0 < b) (hne : v - a ≠ 0) (hne1 : v - b ≠ 0)
    (hne2 : (v - b) ^ 2 ≠ 0) (hne3 : (v - a) * (v - b) ^ 2 ≠ 0) :
    1 / (v - a) - 1 / (v - b) - (a - b) / (v - b) ^ 2 = (a - b) ^ 2 / ((v - a) * (v - b) ^ 2) := by
  field_simp
  ring

end AddedOnResistanceFromElectronsTrapped
